import Mathlib

/-!
# Reactance limit for a lossy second harmonic in the class B/J amplifier family

A transistor amplifier carries a half-sine drain current with phase θ and peak I_p. The knee voltage is zero, and the loads at the third and higher harmonics are short circuits. The drain voltage, divided by its mean V_dc, is

1 − (1 − ρ) cos θ − b sin θ + (b/2) sin 2θ − ρ cos 2θ.

Here ρ, written `rho` in the theorems, is minus the coefficient of cos 2θ. It equals 4R₂/(3πR_opt), where R₂ is the resistance of the second-harmonic load and R_opt = 2V_dc/I_p. It is positive for a lossy load. The number b sets the second-harmonic reactance, (3π/8) b R_opt. The drain voltage stays non-negative when b² is at most (1 + ρ)² − 4ρ², which is also (1 − ρ)(1 + 3ρ). The theorems compare these two forms of the limit with 1, the limit for a lossless load.
-/

open Real

namespace ReactanceLimitForALossySecond

/-- The limit on b², in the form (1 + ρ)² − 4ρ², equals the lossless value 1 plus ρ(2 − 3ρ). -/
theorem reactance_limit_eq_one_add (rho : ℝ) (hrho : 0 < rho) :
    (1 + rho) ^ 2 - 4 * rho ^ 2 = 1 + rho * (2 - 3 * rho) := by
  ring

/-- The limit on b², in the factored form (1 − ρ)(1 + 3ρ), equals the lossless value 1 plus ρ(2 − 3ρ). -/
theorem factored_reactance_limit_eq_one_add (rho : ℝ) (hrho : 0 < rho) :
    (1 - rho) * (1 + 3 * rho) = 1 + rho * (2 - 3 * rho) := by
  ring

end ReactanceLimitForALossySecond
